import Mathlib

/-!
# Drain-current loss from trapped electrons in part of a transistor channel

An n-channel transistor in strong inversion has electrons trapped at the interface between gate dielectric and channel, with areal density n over a fraction f of the channel length. Currents and resistances are taken in the limit of small drain voltage, at fixed gate voltage, and relative to their values before damage.

The gradual-channel approximation is assumed, and contact resistance is neglected. In the damaged part, the mobility is divided by 1 + a·n, where a is a constant coefficient. Each trapped electron removes one mobile electron, so the mobile density is multiplied by 1 − b·n. Here b = q/(C·V), with elementary charge q, dielectric capacitance per area C and gate overdrive before damage V. The symbol x is the resistance per length of damaged channel divided by that of undamaged channel, at equal width.
-/

open Real

namespace DrainCurrentLossFromTrappedElectrons

/-- The derivative of the fractional current loss with respect to the trapped density n in the damaged segment, taken at n = 0, is f·(a + b). -/
theorem deriv_current_loss_at_zero_trap_density (a b f : ℝ) (ha : 0 < a) (hb : 0 < b) (hf : 0 < f)
    (hne : 1 - f + f * (1 + a * 0) / (1 - b * 0) ≠ 0) (hne1 : 1 - b * 0 ≠ 0) :
    deriv (fun n ↦ 1 - 1 / (1 - f + f * (1 + a * n) / (1 - b * n))) 0 = f * (a + b) := by
  have hder : HasDerivAt (fun n ↦ 1 - 1 / (1 - f + f * (1 + a * n) / (1 - b * n))) _ 0 :=
    ((hasDerivAt_const _ 1).fun_div ((((((hasDerivAt_id' _).const_mul a).const_add 1).const_mul f).fun_div (((hasDerivAt_id' _).const_mul b).const_sub 1) (by positivity)).const_add (1 - f)) (by positivity)).const_sub 1
  rw [hder.deriv]
  ring

/-- The relative channel resistance with the trapped electrons in a segment of length fraction f, minus that with the same number spread evenly over the channel at density f·n, equals f(1 − f)(a·n + b·n)·b·n / ((1 − b·n)(1 − f·b·n)). -/
theorem segment_resistance_sub_even_spread_resistance (a b n f : ℝ) (ha : 0 < a) (hb : 0 < b) (hn : 0 < n) (hf : 0 < f) (hne : 1 - b * n ≠ 0)
    (hne1 : 1 - b * f * n ≠ 0) (hne2 : (1 - b * n) * (1 - f * b * n) ≠ 0) :
    1 - f + f * (1 + a * n) / (1 - b * n) - (1 + a * f * n) / (1 - b * f * n) = f * (1 - f) * (a * n + b * n) * b * n / ((1 - b * n) * (1 - f * b * n)) := by
  grind

/-- The relative current for a damaged source-to-drain strip covering the fraction f of the width, multiplied by the relative resistance for a damaged segment covering the fraction f of the length, equals 1 + f(1 − f)(x − 1)²/x. -/
theorem strip_current_ratio_mul_segment_resistance (x f : ℝ) (hx : 0 < x) (hf : 0 < f) :
    (1 - f + f / x) * (1 - f + f * x) = 1 + f * (1 - f) * (x - 1) ^ 2 / x := by
  field_simp
  ring

end DrainCurrentLossFromTrappedElectrons
